import Mathlib

/-!
# Throughput of atomic layer deposition at fixed cycle overhead

Each cycle of atomic layer deposition starts on a fully reactive surface. During a precursor dose of duration tt, the occupied fraction θ of sites obeys dθ/d(tt) = kk·(1 − θ), with rate constant kk. Purges and coreactant take a fixed overhead time tov and restore all sites. A cycle adds thickness Gs·θ, where Gs is the saturated growth per cycle. Throughput is thickness gained per unit time.

The scaled dose is x = kk·tt, the scaled overhead is b = kk·tov, and the scaled throughput is throughput divided by Gs·kk. The best dose satisfies exp(x) = 1 + x + b, so exp(x) − 1 − x is the scaled overhead for which x is optimal.

In a spatial reactor, the substrate moves at speed vs through a dose zone of length ld and remaining zones of total length lr. All these variables are positive.
-/

open Real

namespace ThroughputOfAtomicLayerDepositionAt

/-- The coverage θ = 1 − exp(−kk·tt) satisfies dθ/d(tt) = kk·(1 − θ). -/
theorem coverage_satisfies_adsorption_rate_law (kk tt : ℝ) (hkk : 0 < kk) (htt : 0 < tt) :
    deriv (fun tt ↦ 1 - exp ((-kk) * tt)) tt = kk * (1 - (1 - exp ((-kk) * tt))) := by
  have hder : HasDerivAt (fun tt ↦ 1 - exp ((-kk) * tt)) _ tt :=
    ((hasDerivAt_id' _).const_mul (-kk)).exp.const_sub 1
  rw [hder.deriv]
  ring

/-- The throughput Gs·θ/(tt + tov) equals Gs·kk times the scaled throughput (1 − exp(−x))/(x + b), with x = kk·tt and b = kk·tov. -/
theorem throughput_in_scaled_variables (kk tt tov Gs : ℝ) (hkk : 0 < kk) (htt : 0 < tt) (htov : 0 < tov) (hGs : 0 < Gs) :
    Gs * (1 - exp ((-kk) * tt)) / (tt + tov) = Gs * kk * ((1 - exp (-(kk * tt))) / (kk * tt + kk * tov)) := by
  field_simp

/-- At fixed scaled overhead b, the derivative of the scaled throughput with respect to the scaled dose x is exp(−x)·(1 + x + b − exp(x))/(x + b)². -/
theorem slope_of_scaled_throughput (x b : ℝ) (hx : 0 < x) (hb : 0 < b) :
    deriv (fun x ↦ (1 - exp (-x)) / (x + b)) x = exp (-x) * (1 + x + b - exp x) / (x + b) ^ 2 := by
  have hder : HasDerivAt (fun x ↦ (1 - exp (-x)) / (x + b)) _ x :=
    ((hasDerivAt_id' _).fun_neg.exp.const_sub 1).fun_div ((hasDerivAt_id' _).add_const b) (by positivity)
  rw [hder.deriv]
  simp only [Real.exp_add, Real.exp_sub, Real.exp_neg]
  field_simp
  ring

/-- When the scaled overhead is exp(x) − 1 − x, the condition for the best dose, the scaled throughput equals the fraction exp(−x) of sites left empty. -/
theorem scaled_throughput_at_best_dose_eq_unsaturated_fraction (x : ℝ) (hx : 0 < x) (hne : x + (exp x - 1 - x) ≠ 0) :
    (1 - exp (-x)) / (x + (exp x - 1 - x)) = exp (-x) := by
  simp only [Real.exp_add, Real.exp_sub, Real.exp_neg]
  field_simp
  ring

/-- The scaled overhead b = exp(x) − 1 − x, taken as a function of the best scaled dose x, has derivative db/dx = x + b. -/
theorem derivative_of_overhead_with_respect_to_best_dose (x : ℝ) (hx : 0 < x) :
    deriv (fun x ↦ exp x - 1 - x) x = x + (exp x - 1 - x) := by
  have hder : HasDerivAt (fun x ↦ exp x - 1 - x) _ x :=
    ((hasDerivAt_id' _).exp.sub_const 1).fun_sub (hasDerivAt_id' _)
  rw [hder.deriv]
  ring

/-- With dose time ld/vs and overhead time lr/vs, the throughput equals Gs·kk times the length share ld/(ld + lr) of the dose zone times (1 − exp(−x))/x, where x = kk·ld/vs. -/
theorem spatial_reactor_throughput_factorization (kk Gs ld lr vs : ℝ) (hkk : 0 < kk) (hGs : 0 < Gs) (hld : 0 < ld) (hlr : 0 < lr)
    (hvs : 0 < vs) :
    Gs * (1 - exp ((-kk) * ld / vs)) / (ld / vs + lr / vs) = Gs * kk * ld / (ld + lr) * (1 - exp ((-kk) * ld / vs)) / (kk * ld / vs) := by
  field_simp

/-- The factor (1 − exp(−x))/x in the throughput of the spatial reactor has derivative exp(−x)·(1 + x − exp(x))/x² with respect to the scaled dose x. -/
theorem slope_of_spatial_throughput_factor (x : ℝ) (hx : 0 < x) :
    deriv (fun x ↦ (1 - exp (-x)) / x) x = exp (-x) * (1 + x - exp x) / x ^ 2 := by
  have hder : HasDerivAt (fun x ↦ (1 - exp (-x)) / x) _ x :=
    ((hasDerivAt_id' _).fun_neg.exp.const_sub 1).fun_div (hasDerivAt_id' _) (by positivity)
  rw [hder.deriv]
  simp only [Real.exp_add, Real.exp_sub, Real.exp_neg]
  field_simp
  ring

end ThroughputOfAtomicLayerDepositionAt
